import Mathlib

/-!
# Misfit and load in a bar with a common strain

A bar consists of two parallel parts with the same Young's modulus Ys, which share one total strain us along the bar. One part, with volume fraction fr, has the stress-free misfit strain es; the other has none. A constant stress ss loads the bar along its length. Strains are small and the elasticity is linear. The strain energy per volume of the bar is fr·Ys·(us − es)²/2 + (1 − fr)·Ys·us²/2, and the enthalpy per volume is this energy minus ss·us. The strain ueq = ss/Ys + fr·es is the equilibrium value of us.
-/

open Real

namespace MisfitAndLoadInABar

/-- The derivative of the enthalpy per volume with respect to the common strain is Young's modulus times the deviation of this strain from its equilibrium value. -/
theorem deriv_enthalpy_eq_modulus_mul_strain_deviation (fr Ys es ss us ueq : ℝ) (hfr : 0 < fr) (hYs : 0 < Ys) (hes : 0 < es) (hss : 0 < ss)
    (hus : 0 < us) (eueq : ueq = ss / Ys + fr * es) :
    deriv (fun us ↦ fr * Ys * (us - es) ^ 2 / 2 + (1 - fr) * Ys * us ^ 2 / 2 - ss * us) us = Ys * (us - ueq) := by
  subst eueq
  have hder : HasDerivAt (fun us ↦ fr * Ys * (us - es) ^ 2 / 2 + (1 - fr) * Ys * us ^ 2 / 2 - ss * us) _ us :=
    ((((((hasDerivAt_id' _).sub_const es).fun_pow 2).const_mul (fr * Ys)).div_const 2).fun_add ((((hasDerivAt_id' _).fun_pow 2).const_mul ((1 - fr) * Ys)).div_const 2)).fun_sub ((hasDerivAt_id' _).const_mul ss)
  rw [hder.deriv]
  field_simp
  ring

/-- At the equilibrium strain, the strain energy per volume is the sum of a term from the load alone and a term from the misfit alone, with no cross term. -/
theorem equilibrium_strain_energy_has_no_cross_term (fr Ys es ss ueq : ℝ) (hfr : 0 < fr) (hYs : 0 < Ys) (hes : 0 < es) (hss : 0 < ss)
    (eueq : ueq = ss / Ys + fr * es) :
    fr * Ys * (ueq - es) ^ 2 / 2 + (1 - fr) * Ys * ueq ^ 2 / 2 = ss ^ 2 / (2 * Ys) + Ys * fr * (1 - fr) * es ^ 2 / 2 := by
  subst eueq
  field_simp
  ring

/-- At the equilibrium strain, the enthalpy per volume is the misfit term Ys·fr·(1 − fr)·es²/2 minus the load term ss²/(2·Ys) and minus the cross term ss·fr·es. -/
theorem equilibrium_enthalpy_has_load_misfit_cross_term (fr Ys es ss ueq : ℝ) (hfr : 0 < fr) (hYs : 0 < Ys) (hes : 0 < es) (hss : 0 < ss)
    (eueq : ueq = ss / Ys + fr * es) :
    fr * Ys * (ueq - es) ^ 2 / 2 + (1 - fr) * Ys * ueq ^ 2 / 2 - ss * ueq = Ys * fr * (1 - fr) * es ^ 2 / 2 - ss ^ 2 / (2 * Ys) - ss * fr * es := by
  subst eueq
  field_simp
  ring

end MisfitAndLoadInABar
